import Mathlib

/-!
# Three-body descriptors and distorted CH₄: prediction error and characteristic polynomials

Four equidistant neighbours surround an atom in the directions e, −e, (1,0,0) and (0,σ,0), where e=(x,y,z) is a unit vector and σ=±1. Both signs give the same multiset of distances and angles, so a three-body model predicts one value f for the two target values p and q.

In a tight-binding model of distorted CH₄, the levels follow from the eigenvalues of the matrix G with entries 1+cos θ_jk, where θ_jk is the angle between neighbours j and k. The block-determinant form of G's characteristic polynomial is taken as given. Its variable is w, and zsq is z²=1−x²−y². The expanded polynomial is chiP for σ=+1 and chiM for σ=−1. At x=√3/2, y=1/2 the geometries are planar: A (σ=−1) has the cubic factor cubA, and B (σ=+1) has cubB. The variables p, q, f, x, y and w are assumed positive.
-/

open Real

namespace ThreeBodyDescriptorsAndDistortedCh

/-- For positive targets p and q and a positive common prediction f, the mean squared error equals the squared distance of f from the mean (p + q)/2, plus (p − q)²/4. -/
theorem mean_squared_error_of_common_prediction (p q f : ℝ) (hp : 0 < p) (hq : 0 < q) (hf : 0 < f) :
    ((f - p) ^ 2 + (f - q) ^ 2) / 2 = (f - (p + q) / 2) ^ 2 + (p - q) ^ 2 / 4 := by
  ring

/-- For σ = +1, the block-determinant form of the characteristic polynomial expands to w⁴ − 8w³ + (17 + 2z²)w² − (8 + 8z² + 4xy)w + 4z². -/
theorem characteristic_polynomial_expansion_sigma_plus (x y w zsq chiP : ℝ) (hx : 0 < x) (hy : 0 < y) (hw : 0 < w)
    (ezsq : zsq = 1 - x ^ 2 - y ^ 2)
    (echiP : chiP = w ^ 4 - 8 * w ^ 3 + (17 + 2 * zsq) * w ^ 2 - (8 + 8 * zsq + 4 * x * y) * w + 4 * zsq) :
    ((w - 2) ^ 2 - 2 - 2 * x ^ 2) * ((w - 2) ^ 2 - 2 - 2 * y ^ 2) - (w - 2 + 2 + 2 * x * y) ^ 2 = chiP := by
  subst echiP ezsq
  ring

/-- For σ = −1, the block-determinant form of the characteristic polynomial expands to w⁴ − 8w³ + (17 + 2z²)w² − (8 + 8z² − 4xy)w + 4z². -/
theorem characteristic_polynomial_expansion_sigma_minus (x y w zsq chiM : ℝ) (hx : 0 < x) (hy : 0 < y) (hw : 0 < w)
    (ezsq : zsq = 1 - x ^ 2 - y ^ 2)
    (echiM : chiM = w ^ 4 - 8 * w ^ 3 + (17 + 2 * zsq) * w ^ 2 - (8 + 8 * zsq - 4 * x * y) * w + 4 * zsq) :
    ((w - 2) ^ 2 - 2 - 2 * x ^ 2) * ((w - 2) ^ 2 - 2 - 2 * y ^ 2) - (w - 2 + 2 - 2 * x * y) ^ 2 = chiM := by
  subst echiM ezsq
  ring

/-- For the non-planar geometry with x = y = 1/2 and σ = +1, the characteristic polynomial factorises as (w² − 3w + 2)(w² − 5w + 1). -/
theorem nonplanar_sigma_plus_polynomial_factorises (w : ℝ) (hw : 0 < w) :
    w ^ 4 - 8 * w ^ 3 + (17 + 2 * (1 - (1 / 2) ^ 2 - (1 / 2) ^ 2)) * w ^ 2 - (8 + 8 * (1 - (1 / 2) ^ 2 - (1 / 2) ^ 2) + 4 * (1 / 2) * (1 / 2)) * w + 4 * (1 - (1 / 2) ^ 2 - (1 / 2) ^ 2) = (w ^ 2 - 3 * w + 2) * (w ^ 2 - 5 * w + 1) := by
  ring

/-- For the non-planar geometry with x = y = 1/2 and σ = −1, the characteristic polynomial factorises as (w² − 3w + 1)(w² − 5w + 2). -/
theorem nonplanar_sigma_minus_polynomial_factorises (w : ℝ) (hw : 0 < w) :
    w ^ 4 - 8 * w ^ 3 + (17 + 2 * (1 - (1 / 2) ^ 2 - (1 / 2) ^ 2)) * w ^ 2 - (8 + 8 * (1 - (1 / 2) ^ 2 - (1 / 2) ^ 2) - 4 * (1 / 2) * (1 / 2)) * w + 4 * (1 - (1 / 2) ^ 2 - (1 / 2) ^ 2) = (w ^ 2 - 3 * w + 1) * (w ^ 2 - 5 * w + 2) := by
  ring

end ThreeBodyDescriptorsAndDistortedCh
